import Mathlib

/-!
# Rutherford recoils: the mass-transfer factor and the recoil energy spectrum

An ion of mass m1 and laboratory kinetic energy En collides elastically, in classical nonrelativistic mechanics, with a free target atom of mass m2 at rest. They repel through the unscreened Coulomb potential kk/r, where r is their separation and kk = Z₁Z₂e²/(4πε₀), with nuclear charge numbers Z₁ and Z₂. Impact parameters are spread uniformly over the plane normal to the beam.

T is the recoil energy and Tm its largest value, γ·En, where γ = 4·m1·m2/(m1 + m2)² is the mass-transfer factor. The length bb = kk·(m1 + m2)/(m2·En) is the distance of closest approach in a head-on collision. By Rutherford's deflection formula, taken as given, the collisions transferring more than T ≤ Tm have impact parameters inside a disc of area (π·bb²/4)(Tm/T − 1). Minus its derivative with respect to T is the cross section per unit recoil energy, dσ/dT.
-/

open Real

namespace RutherfordRecoilsTheMassTransferFactor

/-- For positive masses, one minus the mass-transfer factor 4·m1·m2/(m1 + m2)² equals the square of (m1 − m2)/(m1 + m2). -/
theorem one_sub_mass_transfer_factor_eq_sq (m1 m2 : ℝ) (hm1 : 0 < m1) (hm2 : 0 < m2) :
    1 - 4 * m1 * m2 / (m1 + m2) ^ 2 = ((m1 - m2) / (m1 + m2)) ^ 2 := by
  field_simp
  ring

/-- For positive T, Tm and bb, minus the derivative of the disc area (π·bb²/4)(Tm/T − 1) with respect to the recoil energy T equals π·bb²·Tm/(4T²). -/
theorem neg_deriv_disc_area_eq_inverse_square_spectrum (T Tm bb : ℝ) (hT : 0 < T) (hTm : 0 < Tm) (hbb : 0 < bb) :
    -deriv (fun T ↦ π * bb ^ 2 / 4 * (Tm / T - 1)) T = π * bb ^ 2 * Tm / (4 * T ^ 2) := by
  have hder : HasDerivAt (fun T ↦ π * bb ^ 2 / 4 * (Tm / T - 1)) _ T :=
    (((hasDerivAt_const _ Tm).fun_div (hasDerivAt_id' _) (by positivity)).sub_const 1).const_mul (π * bb ^ 2 / 4)
  rw [hder.deriv]
  ring

/-- For positive m1, m2, En and kk, inserting the head-on distance of closest approach bb = kk·(m1 + m2)/(m2·En) and the largest recoil energy Tm = γ·En into the spectrum's prefactor π·bb²·Tm/4 gives π·kk²·m1/(m2·En). -/
theorem spectrum_prefactor_in_masses_and_ion_energy (m1 m2 En kk : ℝ) (hm1 : 0 < m1) (hm2 : 0 < m2) (hEn : 0 < En) (hkk : 0 < kk) :
    π * (kk * (m1 + m2) / (m2 * En)) ^ 2 * (4 * m1 * m2 / (m1 + m2) ^ 2 * En) / 4 = π * kk ^ 2 * m1 / (m2 * En) := by
  field_simp

end RutherfordRecoilsTheMassTransferFactor
